import Mathlib

/-!
# Drainage of a liquid film on a vertical plate

A thin, incompressible Newtonian film drains down a vertical plate, with no slip at the wall, no shear at its surface and no inflow at the top. Surface tension is neglected. Here z is the distance below the top edge, y the distance from the wall, tt the time, nn the kinematic viscosity, gg the gravitational acceleration, hh the film thickness and the real variable hz its slope ∂hh/∂z; all are taken positive.

Without inertia, the downward velocity is u = (gg/nn)(hh·y − y²/2) and the flux per unit width is gg·hh³/(3·nn). The first inertial correction to this flux is (2/15)·gg²·hh⁶·hz/nn³. These expressions are taken as given. The thinned part of the film has thickness eta = √(nn·z/(gg·tt)); qA1 is the inertial flux correction evaluated on this profile, and aloc = z/(gg·tt²) is the local dimensionless inertia group.
-/

open Real

namespace DrainageOfALiquidFilmOn

/-- The thickness profile √(nn·z/(gg·tt)) satisfies the drainage equation: its time derivative equals minus the z-derivative of the flux, gg/(3·nn) times the thickness cubed. -/
theorem square_root_profile_solves_drainage_equation (z tt nn gg : ℝ) (hz : 0 < z) (htt : 0 < tt) (hnn : 0 < nn) (hgg : 0 < gg) :
    deriv (fun tt ↦ √(nn * z / (gg * tt))) tt = -deriv (fun z ↦ gg * (√(nn * z / (gg * tt))) ^ 3 / (3 * nn)) z := by
  have hder1 : HasDerivAt (fun tt ↦ √(nn * z / (gg * tt))) _ tt :=
    ((hasDerivAt_const _ (nn * z)).fun_div ((hasDerivAt_id' _).const_mul gg) (by positivity)).sqrt (by positivity)
  have hder2 : HasDerivAt (fun z ↦ gg * (√(nn * z / (gg * tt))) ^ 3 / (3 * nn)) _ z :=
    ((((((hasDerivAt_id' _).const_mul nn).div_const (gg * tt)).sqrt (by positivity)).fun_pow 3).const_mul gg).div_const (3 * nn)
  rw [hder1.deriv, hder2.deriv]
  grind

/-- The outward velocity v = −gg·hz·y²/(2·nn) and the downward velocity u satisfy ∂v/∂y = −hz·∂u/∂hh. This is the incompressibility condition with ∂u/∂z written as hz·∂u/∂hh. -/
theorem outward_velocity_satisfies_continuity (y nn gg hh hz : ℝ) (hy : 0 < y) (hnn : 0 < nn) (hgg : 0 < gg) (hhh : 0 < hh)
    (hhz : 0 < hz) :
    deriv (fun y ↦ (-gg) * hz * y ^ 2 / (2 * nn)) y = (-hz) * deriv (fun hh ↦ gg / nn * (hh * y - y ^ 2 / 2)) hh := by
  have hder1 : HasDerivAt (fun y ↦ (-gg) * hz * y ^ 2 / (2 * nn)) _ y :=
    (((hasDerivAt_id' _).fun_pow 2).const_mul ((-gg) * hz)).div_const (2 * nn)
  have hder2 : HasDerivAt (fun hh ↦ gg / nn * (hh * y - y ^ 2 / 2)) _ hh :=
    (((hasDerivAt_id' _).mul_const y).sub_const (y ^ 2 / 2)).const_mul (gg / nn)
  rw [hder1.deriv, hder2.deriv]
  ring

/-- On the profile eta = √(nn·z/(gg·tt)), the inertial flux correction qA1 = (2/15)·gg²·eta⁶·(∂eta/∂z)/nn³ equals eta·z·aloc/(15·tt). -/
theorem inertial_flux_correction_on_square_root_profile (z tt nn gg aloc eta qA1 : ℝ) (hz : 0 < z) (htt : 0 < tt) (hnn : 0 < nn) (hgg : 0 < gg)
    (ealoc : aloc = z / (gg * tt ^ 2)) (eeta : eta = √(nn * z / (gg * tt)))
    (eqA1 : qA1 = 2 * gg ^ 2 * eta ^ 6 * deriv (fun z ↦ √(nn * z / (gg * tt))) z / (15 * nn ^ 3)) :
    qA1 = eta * z * aloc / (15 * tt) := by
  subst eqA1 eeta ealoc
  have hder : HasDerivAt (fun z ↦ √(nn * z / (gg * tt))) _ z :=
    (((hasDerivAt_id' _).const_mul nn).div_const (gg * tt)).sqrt (by positivity)
  rw [hder.deriv]
  grind

end DrainageOfALiquidFilmOn
